import Mathlib

/-!
# Growth hillock from a point step source on a vicinal surface

A fixed point source on a vicinal crystal surface emits surface steps periodically and builds a hillock, treated here in a one-dimensional section. All steps have height hs and lateral speed v, whichever way they move, and opposite edges of the same layer vanish when they meet. The background surface has slope mb and step spacing ell = hs/mb. The source emits once per period T, which gives the hillock flanks the slope p = hs/(v·T). Both slopes are positive magnitudes, and the hillock grows when mb < p. The time since the source started is t. The number k labels a pair of steps upslope of the source: the background step that starts at distance k·ell and moves towards the source, and the step emitted at time k·T that moves away from it.
-/

open Real

namespace GrowthHillockFromAPointStep

/-- At the distance v·t·(p − mb)/(p + mb) upslope of the source, the hillock flank and the background surface have the same height at time t. -/
theorem flank_and_background_heights_agree_at_upslope_foot (p mb v t : ℝ) (hp : 0 < p) (hmb : 0 < mb) (hv : 0 < v) (ht : 0 < t) :
    p * v * t - p * (v * t * (p - mb) / (p + mb)) = mb * v * t + mb * (v * t * (p - mb) / (p + mb)) := by
  field_simp
  ring

/-- At time k·(ell + v·T)/(2·v), the upslope-moving step of emission k is at the distance k·(ell − v·T)/2 from the source. -/
theorem emitted_step_distance_at_meeting_time (v ell T k : ℝ) (hv : 0 < v) (hell : 0 < ell) (hT : 0 < T) (hk : 0 < k) :
    v * (k * (ell + v * T) / (2 * v) - k * T) = k * (ell - v * T) / 2 := by
  field_simp
  ring

/-- At time k·(ell + v·T)/(2·v), background step k is at the distance k·(ell − v·T)/2 upslope of the source. -/
theorem background_step_distance_at_meeting_time (v ell T k : ℝ) (hv : 0 < v) (hell : 0 < ell) (hT : 0 < T) (hk : 0 < k) :
    k * ell - v * (k * (ell + v * T) / (2 * v)) = k * (ell - v * T) / 2 := by
  field_simp
  ring

/-- The distance from the source at which pair k meets, divided by the time of the meeting, equals v·(p − mb)/(p + mb). -/
theorem meeting_distance_over_meeting_time (p mb v k hs : ℝ) (hp : 0 < p) (hmb : 0 < mb) (hv : 0 < v) (hk : 0 < k) (hhs : 0 < hs) :
    k * (hs / mb - v * (hs / (v * p))) / 2 / (k * (hs / mb + v * (hs / (v * p))) / (2 * v)) = v * (p - mb) / (p + mb) := by
  field_simp

/-- The time derivative of the hillock's excess area above the background, p·(p − mb)·(v·t)²/(p + mb), equals (p − mb)·v times the base length, which is the sum of the downslope part v·t and the upslope part v·t·(p − mb)/(p + mb). -/
theorem excess_area_growth_rate_eq_height_rate_mul_base (p mb v t : ℝ) (hp : 0 < p) (hmb : 0 < mb) (hv : 0 < v) (ht : 0 < t) :
    deriv (fun t ↦ p * (p - mb) * (v * t) ^ 2 / (p + mb)) t = (p - mb) * v * (v * t + v * t * (p - mb) / (p + mb)) := by
  have hder : HasDerivAt (fun t ↦ p * (p - mb) * (v * t) ^ 2 / (p + mb)) _ t :=
    ((((hasDerivAt_id' _).const_mul v).fun_pow 2).const_mul (p * (p - mb))).div_const (p + mb)
  rw [hder.deriv]
  field_simp
  ring

/-- With r = (p − mb)/(p + mb), the ratio of the upslope to the downslope base length, the flank slope p equals mb·(1 + r)/(1 − r). -/
theorem flank_slope_from_base_asymmetry (p mb : ℝ) (hp : 0 < p) (hmb : 0 < mb) (hne : 1 - (p - mb) / (p + mb) ≠ 0) :
    mb * (1 + (p - mb) / (p + mb)) / (1 - (p - mb) / (p + mb)) = p := by
  grind

end GrowthHillockFromAPointStep
